import Mathlib

/-!
# Two polynomial identities in the derivation of Clebsch-Gordan coefficients

States of two angular momenta j₁ and j₂ (in units of ħ) are written as polynomials, homogeneous of degree 2j₁ in the variables x1, y1 and of degree 2j₂ in x2, y2. The total raising operator is J₊ = x1 ∂/∂y1 + x2 ∂/∂y2, and the total lowering operator is J₋ = y1 ∂/∂x1 + y2 ∂/∂x2. With the bracket w = x1·y2 − y1·x2, the unnormalised top state of the multiplet with total angular momentum J is Ψ = w^n · x1^p · x2^q, where n = j₁+j₂−J, p = j₁−j₂+J and q = j₂−j₁+J. The other states of the multiplet are generated by exp(t·J₋), with parameter t, which replaces x1 by x1 + t·y1 and x2 by x2 + t·y2. In the theorems, x1, y1, x2, y2 and t are positive real numbers.
-/

open Real

namespace TwoPolynomialIdentitiesInTheDerivation

/-- For Ψ = w²·x1³·x2, the case j₁ = 5/2, j₂ = 3/2, J = 2, one has x1 ∂Ψ/∂y1 = −x2 ∂Ψ/∂y2, that is, J₊Ψ = 0. -/
theorem raising_operator_annihilates_example_top_state (x1 y1 x2 y2 : ℝ) (hx1 : 0 < x1) (hy1 : 0 < y1) (hx2 : 0 < x2) (hy2 : 0 < y2) :
    x1 * deriv (fun y1 ↦ (x1 * y2 - y1 * x2) ^ 2 * x1 ^ 3 * x2) y1 = (-x2) * deriv (fun y2 ↦ (x1 * y2 - y1 * x2) ^ 2 * x1 ^ 3 * x2) y2 := by
  have hder1 : HasDerivAt (fun y1 ↦ (x1 * y2 - y1 * x2) ^ 2 * x1 ^ 3 * x2) _ y1 :=
    (((((hasDerivAt_id' _).mul_const x2).const_sub (x1 * y2)).fun_pow 2).mul_const (x1 ^ 3)).mul_const x2
  have hder2 : HasDerivAt (fun y2 ↦ (x1 * y2 - y1 * x2) ^ 2 * x1 ^ 3 * x2) _ y2 :=
    (((((hasDerivAt_id' _).const_mul x1).sub_const (y1 * x2)).fun_pow 2).mul_const (x1 ^ 3)).mul_const x2
  rw [hder1.deriv, hder2.deriv]
  ring

/-- Replacing x1 by x1 + t·y1 and x2 by x2 + t·y2 leaves the bracket w = x1·y2 − y1·x2 unchanged. -/
theorem bracket_invariant_under_lowering_substitution (x1 y1 x2 y2 t : ℝ) (hx1 : 0 < x1) (hy1 : 0 < y1) (hx2 : 0 < x2) (hy2 : 0 < y2)
    (ht : 0 < t) :
    (x1 + t * y1) * y2 - y1 * (x2 + t * y2) = x1 * y2 - y1 * x2 := by
  ring

end TwoPolynomialIdentitiesInTheDerivation
